import Mathlib

/-!
# Signed and Pauling bond orders in Hückel theory with Kekulé structures of both parities

In the Hückel model of an alternant hydrocarbon, the matrix A holds the relative resonance integrals b of the bonds. Each Kekulé structure has a parity and a weight, the product of b over its double bonds. The even and odd structures have total weights W⁺ > W⁻, and ep = W⁻/(W⁺ + W⁻) is the odd fraction. For a given bond, pp is the Pauling bond order: the weighted fraction of all structures, even and odd, in which the bond is double. pm is the same fraction among the odd structures alone. The signed bond order, b times the bond's element of A⁻¹, counts odd structures negatively and equals (pp − 2·ep·pm)/(1 − 2·ep). The theorems take this expression as given and compare it with pp, its value when all structures have the same parity.
-/

open Real

namespace SignedAndPaulingBondOrdersIn

/-- For positive ep, pp and pm with 1 − 2·ep ≠ 0, the signed bond order equals the Pauling order pp plus the correction 2·ep/(1 − 2·ep) · (pp − pm). -/
theorem signed_order_eq_pauling_order_plus_correction (ep pp pm : ℝ) (hep : 0 < ep) (hpp : 0 < pp) (hpm : 0 < pm) (hne : 1 - 2 * ep ≠ 0) :
    (pp - 2 * ep * pm) / (1 - 2 * ep) = pp + 2 * ep / (1 - 2 * ep) * (pp - pm) := by
  field_simp
  ring

/-- At fixed positive pp and pm, the derivative of the signed bond order with respect to the odd fraction ep is 2·(pp − pm) at ep = 0. -/
theorem signed_order_slope_at_zero_odd_fraction (pp pm : ℝ) (hpp : 0 < pp) (hpm : 0 < pm) :
    deriv (fun ep ↦ (pp - 2 * ep * pm) / (1 - 2 * ep)) 0 = 2 * (pp - pm) := by
  have hder : HasDerivAt (fun ep ↦ (pp - 2 * ep * pm) / (1 - 2 * ep)) _ 0 :=
    ((((hasDerivAt_id' _).const_mul 2).mul_const pm).const_sub pp).fun_div (((hasDerivAt_id' _).const_mul 2).const_sub 1) (by positivity)
  rw [hder.deriv]
  ring

end SignedAndPaulingBondOrdersIn
